import Mathlib

/-!
# Algebraic steps for the Tietz–Hua potential and its vibrational levels

Two nuclei of reduced mass μ at distance r move in the Tietz–Hua potential Dₑu², where u = (1−y)/(1−cc·y), y = exp[−a(r−rₑ)] and cc is the shape parameter, here positive. Put β = a/(1−cc), ε = ħ²β²/(2μ), xi = β(r−rₑ), ll = √(Dₑ/ε) and z = −cc·y/(1−cc·y); us is u at xi. For vibrational quantum number v, nn = v+1/2 and t = (nn+δ)/ll, where δ = [√(ll²+cc²/4)−ll]/cc.

Taken as given are the levels Dₑ(1−ws²), with ws = 1−t+cc(1+cc)t²/[2(1+cc·t)], and the wave functions |z|^ks·(1−z)^ρ times a polynomial, with ks = ll·ws/(1−cc) and the quantisation condition ks+ρ = −ll(1+cc·t)/cc. The coefficients of xi³ and xi⁴ in u² are k3 = −(1+cc) and k4 = (7+22cc+7cc²)/12. The standard perturbation formula for the anharmonic oscillator is assumed.
-/

open Real

namespace AlgebraicStepsForTheTietzHua

/-- For xi > 0 and cc > 0, wherever its denominator is nonzero, the function u = (1 − y)/(1 − cc·y) with y = exp[−(1 − cc)xi] has derivative (1 − u)(1 − cc·u) with respect to xi. -/
theorem u_satisfies_first_order_equation (xi cc us : ℝ) (hxi : 0 < xi) (hcc : 0 < cc) (hne : 1 - cc * exp ((-(1 - cc)) * xi) ≠ 0)
    (eus : us = (1 - exp ((-(1 - cc)) * xi)) / (1 - cc * exp ((-(1 - cc)) * xi))) :
    deriv (fun xi ↦ (1 - exp ((-(1 - cc)) * xi)) / (1 - cc * exp ((-(1 - cc)) * xi))) xi = (1 - us) * (1 - cc * us) := by
  subst eus
  have hder : HasDerivAt (fun xi ↦ (1 - exp ((-(1 - cc)) * xi)) / (1 - cc * exp ((-(1 - cc)) * xi))) _ xi :=
    (((hasDerivAt_id' _).const_mul (-(1 - cc))).exp.const_sub 1).fun_div ((((hasDerivAt_id' _).const_mul (-(1 - cc))).exp.const_mul cc).const_sub 1) hne
  rw [hder.deriv]
  grind

/-- For positive cc and z, the square of 1 + (1 − cc)z/cc, the expression for u in terms of z, equals (1 − z) + z/cc² − (1 − cc)²z(1 − z)/cc². -/
theorem u_squared_expanded_in_z (cc z : ℝ) (hcc : 0 < cc) (hz : 0 < z) :
    (1 + (1 - cc) * z / cc) ^ 2 = 1 - z + z / cc ^ 2 - (1 - cc) ^ 2 * z * (1 - z) / cc ^ 2 := by
  field_simp
  ring

/-- For positive cc and t, the expression [(1 + cc)/(1 + cc·t) − (1 − cc)(1 + cc·t)]/(2cc) equals the function ws of the level formula. -/
theorem two_forms_of_level_function_agree (cc t ws : ℝ) (hcc : 0 < cc) (ht : 0 < t)
    (ews : ws = 1 - t + cc * (1 + cc) * t ^ 2 / (2 * (1 + cc * t))) :
    ((1 + cc) / (1 + cc * t) - (1 - cc) * (1 + cc * t)) / (2 * cc) = ws := by
  subst ews
  field_simp
  ring

/-- For positive ll, cc and t with cc ≠ 1, the exponents ks = ll·ws/(1 − cc) and ρ = −ll(1 + cc·t)/cc − ks satisfy ρ² − ks² = ll²(1 + cc)/[cc²(1 − cc)], which does not depend on t. -/
theorem difference_of_squared_exponents (ll cc t ws ks : ℝ) (hll : 0 < ll) (hcc : 0 < cc) (ht : 0 < t) (hne : 1 - cc ≠ 0)
    (hne1 : cc ^ 2 * (1 - cc) ≠ 0)
    (ews : ws = 1 - t + cc * (1 + cc) * t ^ 2 / (2 * (1 + cc * t)))
    (eks : ks = ll * ws / (1 - cc)) :
    ((-ll) * (1 + cc * t) / cc - ks) ^ 2 - ks ^ 2 = ll ^ 2 * (1 + cc) / (cc ^ 2 * (1 - cc)) := by
  subst eks ews
  field_simp
  ring

/-- For cc > 0, the level expression in units of Dₑ, 1 − ws², has derivative 2 with respect to t at t = 0. -/
theorem reduced_level_has_slope_two_at_zero (cc : ℝ) (hcc : 0 < cc) (hne : 2 * (1 + cc * 0) ≠ 0) :
    deriv (fun t ↦ 1 - (1 - t + cc * (1 + cc) * t ^ 2 / (2 * (1 + cc * t))) ^ 2) 0 = 2 := by
  have hder : HasDerivAt (fun t ↦ 1 - (1 - t + cc * (1 + cc) * t ^ 2 / (2 * (1 + cc * t))) ^ 2) _ 0 :=
    ((((hasDerivAt_id' _).const_sub 1).fun_add ((((hasDerivAt_id' _).fun_pow 2).const_mul (cc * (1 + cc))).fun_div ((((hasDerivAt_id' _).const_mul cc).const_add 1).const_mul 2) (by positivity))).fun_pow 2).const_sub 1
  rw [hder.deriv]
  ring

/-- For positive nn and cc, the perturbative level shift in units of ε, (3/2)k4(nn² + 1/4) − (15/8)k3²(nn² + 7/60), equals cc/4 − (1 + cc + cc²)nn² when k3 and k4 take their Tietz–Hua values. -/
theorem anharmonic_shift_in_terms_of_shape_parameter (nn cc k3 k4 : ℝ) (hnn : 0 < nn) (hcc : 0 < cc) (ek3 : k3 = -(1 + cc))
    (ek4 : k4 = (7 + 22 * cc + 7 * cc ^ 2) / 12) :
    3 / 2 * k4 * (nn ^ 2 + 1 / 4) - 15 / 8 * k3 ^ 2 * (nn ^ 2 + 7 / 60) = cc / 4 - (1 + cc + cc ^ 2) * nn ^ 2 := by
  subst ek4 ek3
  ring

end AlgebraicStepsForTheTietzHua
